import Mathlib

/-!
# Resonant charge exchange over the barrier: midpoint threshold and electron hopping

A singly charged ion passes an atom of the same element. Each core acts on one active electron as a point charge +e, and kap = e²/(4πε₀). Energies are zero for an electron at rest far from both cores. With core separation D and axial position z measured from the midpoint, the electron's potential energy between the cores is −kap/(D/2 + z) − kap/(D/2 − z). The electron starts on the atom with binding energy W > 0; its level, lowered by the ion, is taken as −W − kap/D.

While the passage over the barrier is open, the electron is assumed to hop in either direction with the same constant probability per unit time, w. The time since the passage opened is t, and P is the probability of finding the electron on the ion.
-/

open Real

namespace ResonantChargeExchangeOverTheBarrier

/-- The derivative of the electron's potential energy with respect to the axial position z vanishes at the midpoint between the cores, z = 0. -/
theorem axial_potential_stationary_at_midpoint (kap D : ℝ) (hkap : 0 < kap) (hD : 0 < D) (hne : D / 2 + 0 ≠ 0) (hne1 : D / 2 - 0 ≠ 0) :
    deriv (fun z ↦ (-kap) / (D / 2 + z) - kap / (D / 2 - z)) 0 = 0 := by
  have hder : HasDerivAt (fun z ↦ (-kap) / (D / 2 + z) - kap / (D / 2 - z)) _ 0 :=
    ((hasDerivAt_const _ (-kap)).fun_div ((hasDerivAt_id' _).const_add (D / 2)) (by positivity)).fun_sub ((hasDerivAt_const _ kap).fun_div ((hasDerivAt_id' _).const_sub (D / 2)) (by positivity))
  rw [hder.deriv]
  ring

/-- At the core separation 3·kap/W, the electron's lowered level equals its potential energy at the midpoint between the cores. -/
theorem level_equals_midpoint_potential_at_critical_separation (kap W : ℝ) (hkap : 0 < kap) (hW : 0 < W) (hne : 3 * kap / W / 2 + 0 ≠ 0)
    (hne1 : 3 * kap / W / 2 - 0 ≠ 0) :
    (-W) - kap / (3 * kap / W) = (-kap) / (3 * kap / W / 2 + 0) - kap / (3 * kap / W / 2 - 0) := by
  field_simp
  ring

/-- For t > 0, the probability P = (1 − exp(−2wt))/2 satisfies the hopping rate equation dP/dt = w(1 − P) − wP. -/
theorem hopping_probability_satisfies_rate_equation (w t P : ℝ) (hw : 0 < w) (ht : 0 < t) (eP : P = (1 - exp ((-2) * w * t)) / 2) :
    deriv (fun t ↦ (1 - exp ((-2) * w * t)) / 2) t = w * (1 - P) - w * P := by
  subst eP
  have hder : HasDerivAt (fun t ↦ (1 - exp ((-2) * w * t)) / 2) _ t :=
    (((hasDerivAt_id' _).const_mul ((-2) * w)).exp.const_sub 1).div_const 2
  rw [hder.deriv]
  ring

/-- The probability (1 − exp(−2wt))/2 of finding the electron on the ion is zero at t = 0. -/
theorem hopping_probability_initially_zero (w : ℝ) (hw : 0 < w) :
    (1 - exp ((-2) * w * 0)) / 2 = 0 := by
  norm_num

end ResonantChargeExchangeOverTheBarrier
